import Mathlib

/-!
# Hole trapping and tunnelling current in a gate oxide

A gate oxide at fixed voltage carries electrons from cathode to anode. Impact ionisation, with coefficient α = α₀·exp(−gg/x) at mean field x, creates holes between a thin sheet of hole traps and the anode, a path of length ll. Traps of areal density nn capture holes with cross-section sp; filled traps capture electrons with cross-section sr and become empty. The number mm = α·ll is the ratio of hole to electron current at the sheet for weak ionisation, and kk is the elementary charge.

In the steady state a fraction ss of the traps is filled, one half at the onset field ww. Full traps would raise the cathode field by ff. The injected current density is A·F²·exp(−bb/F) at cathode field F, with A constant. The symbol z is the injected charge per area in the first theorem and the cathode field rise in the current law.
-/

open Real

namespace HoleTrappingAndTunnellingCurrentIn

/-- The trapped-hole density that rises exponentially towards its steady value with injected charge z satisfies the rate equation for hole capture and recombination with electrons. -/
theorem trapped_hole_density_satisfies_rate_equation (z kk nn sp mm sr : ℝ) (hz : 0 < z) (hkk : 0 < kk) (hnn : 0 < nn) (hsp : 0 < sp)
    (hmm : 0 < mm) (hsr : 0 < sr) :
    deriv (fun z ↦ sp * mm * nn / (sp * mm + sr) * (1 - exp ((-(sp * mm + sr)) * z / kk))) z = (sp * mm * nn - (sp * mm + sr) * sp * mm * nn / (sp * mm + sr) * (1 - exp ((-(sp * mm + sr)) * z / kk))) / kk := by
  have hder : HasDerivAt (fun z ↦ sp * mm * nn / (sp * mm + sr) * (1 - exp ((-(sp * mm + sr)) * z / kk))) _ z :=
    ((((hasDerivAt_id' _).const_mul (-(sp * mm + sr))).div_const kk).exp.const_sub 1).const_mul (sp * mm * nn / (sp * mm + sr))
  rw [hder.deriv]
  field_simp
  ring

/-- The steady trapped-hole density can be written as the trap density nn divided by one plus the ratio of the recombination term sr to the hole capture term sp·mm. -/
theorem steady_trapped_hole_density_eq_capture_ratio_form (nn sp mm sr : ℝ) (hnn : 0 < nn) (hsp : 0 < sp) (hmm : 0 < mm) (hsr : 0 < sr) :
    sp * mm * nn / (sp * mm + sr) = nn / (1 + sr / (sp * mm)) := by
  field_simp

/-- For α₀·sp/sr equal to 20 per unit length, the derivative of the onset field with respect to the path length ll is minus the square of the onset field divided by gg·ll. -/
theorem deriv_onset_field_wrt_path_length (ll gg : ℝ) (hll : 0 < ll) (hgg : 0 < gg) (hne : log (20 * ll) ≠ 0) :
    deriv (fun ll ↦ gg / log (20 * ll)) ll = (-(gg / log (20 * ll)) ^ 2) / (gg * ll) := by
  have hder : HasDerivAt (fun ll ↦ gg / log (20 * ll)) _ ll :=
    (hasDerivAt_const _ gg).fun_div (((hasDerivAt_id' _).const_mul 20).log (by positivity)) hne
  rw [hder.deriv]
  field_simp
  ring

/-- At fixed onset field, the derivative of the steady trap filling with respect to the mean field x is gg/x² times the filled fraction ss times the empty fraction 1 − ss. -/
theorem deriv_steady_filling_wrt_mean_field (x gg ww ss : ℝ) (hx : 0 < x) (hgg : 0 < gg) (hww : 0 < ww)
    (ess : ss = 1 / (1 + exp (gg / x - gg / ww))) :
    deriv (fun x ↦ 1 / (1 + exp (gg / x - gg / ww))) x = gg / x ^ 2 * ss * (1 - ss) := by
  subst ess
  have hder : HasDerivAt (fun x ↦ 1 / (1 + exp (gg / x - gg / ww))) _ x :=
    (hasDerivAt_const _ 1).fun_div ((((hasDerivAt_const _ gg).fun_div (hasDerivAt_id' _) (by positivity)).sub_const (gg / ww)).exp.const_add 1) (by positivity)
  rw [hder.deriv]
  field_simp
  ring

/-- The derivative of the logarithm of the injected current with respect to the cathode field rise z, taken at zero rise, is (bb + 2x)/x². -/
theorem deriv_log_tunnel_current_at_zero_field_rise (x bb : ℝ) (hx : 0 < x) (hbb : 0 < bb) (hne : x + 0 ≠ 0) :
    deriv (fun z ↦ 2 * log (x + z) - bb / (x + z)) 0 = (bb + 2 * x) / x ^ 2 := by
  have hder : HasDerivAt (fun z ↦ 2 * log (x + z) - bb / (x + z)) _ 0 :=
    ((((hasDerivAt_id' _).const_add x).log (by positivity)).const_mul 2).fun_sub ((hasDerivAt_const _ bb).fun_div ((hasDerivAt_id' _).const_add x) (by positivity))
  rw [hder.deriv]
  field_simp
  ring

/-- To first order in the field rise, trapped holes in the steady state add (bb + 2x)·ff·ss/x² to the logarithm of the current. The theorem gives the derivative of this term with respect to the mean field x as a positive part from the growing filling minus a part from the explicit field dependence. -/
theorem deriv_first_order_log_current_gain_wrt_mean_field (x bb gg ww ff ss : ℝ) (hx : 0 < x) (hbb : 0 < bb) (hgg : 0 < gg) (hww : 0 < ww)
    (hff : 0 < ff) (ess : ss = 1 / (1 + exp (gg / x - gg / ww))) :
    deriv (fun x ↦ (bb + 2 * x) * ff * (1 / (1 + exp (gg / x - gg / ww))) / x ^ 2) x = ff * ss * ((bb + 2 * x) * gg * (1 - ss) / x ^ 4 - 2 * (bb + x) / x ^ 3) := by
  subst ess
  have hder : HasDerivAt (fun x ↦ (bb + 2 * x) * ff * (1 / (1 + exp (gg / x - gg / ww))) / x ^ 2) _ x :=
    (((((hasDerivAt_id' _).const_mul 2).const_add bb).mul_const ff).fun_mul ((hasDerivAt_const _ 1).fun_div ((((hasDerivAt_const _ gg).fun_div (hasDerivAt_id' _) (by positivity)).sub_const (gg / ww)).exp.const_add 1) (by positivity))).fun_div ((hasDerivAt_id' _).fun_pow 2) (by positivity)
  rw [hder.deriv]
  field_simp
  ring

end HoleTrappingAndTunnellingCurrentIn
